import Mathlib

/-!
# The London form factor and the field variance of a triangular vortex lattice

Straight, singly quantised vortices, with cores treated as lines, form a perfect triangular lattice in a type-II superconductor obeying the London equation with penetration depth λ. With mean induction B, the field's Fourier component at reciprocal lattice vector K is B/(1 + K²λ²). The field variance, which sets the muon precession line width, is (Bv)² times the sum of 1/(q + v)² over K ≠ 0.

Here aa is the vortex spacing; m and n are the coefficients in K = m g₁ + n g₂, with g₁ = (2π/aa)(1, 1/√3) and g₂ = (2π/aa)(0, 2/√3); q = m² + mn + n²; v = 1/(K_min²λ²), where K_min is the length of the shortest nonzero reciprocal vector; k = |K|; s = λ². On the lattice m and n are integers; the theorems take all variables as positive reals.
-/

open Real

namespace TheLondonFormFactorAndThe

/-- For positive m and n, the squared length of the vector m g₁ + n g₂ equals 16π²/(3 aa²) times m² + mn + n². -/
theorem reciprocal_vector_length_squared (aa m n : ℝ) (haa : 0 < aa) (hm : 0 < m) (hn : 0 < n) :
    (2 * π / aa) ^ 2 * (m ^ 2 + (m / √3 + 2 * n / √3) ^ 2) = 16 * π ^ 2 / (3 * aa ^ 2) * (m ^ 2 + m * n + n ^ 2) := by
  field_simp
  rw [Real.sq_sqrt (by positivity)]
  ring

/-- A term 1/(q + v)² of the lattice sum for the field variance equals 1/q² − 2v/q³ plus the exact remainder v²(3q + 2v)/(q³(q + v)²). -/
theorem variance_term_expansion_with_remainder (q v : ℝ) (hq : 0 < q) (hv : 0 < v) :
    1 / (q + v) ^ 2 = 1 / q ^ 2 - 2 * v / q ^ 3 + v ^ 2 * (3 * q + 2 * v) / (q ^ 3 * (q + v) ^ 2) := by
  field_simp
  ring

/-- The difference between 3(q + v)² and q(3q + 2v), the two quantities compared in bounding the remainder of a variance term, equals 4qv + 3v². -/
theorem remainder_bound_difference_identity (q v : ℝ) (hq : 0 < q) (hv : 0 < v) :
    3 * (q + v) ^ 2 - q * (3 * q + 2 * v) = 4 * q * v + 3 * v ^ 2 := by
  ring

/-- At fixed wave number k, the derivative with respect to s = λ² of s times the London form factor 1/(1 + k²s) equals the square of the form factor. -/
theorem deriv_depth_sq_mul_form_factor_eq_form_factor_sq (k s : ℝ) (hk : 0 < k) (hs : 0 < s) :
    deriv (fun s ↦ s / (1 + k ^ 2 * s)) s = 1 / (1 + k ^ 2 * s) ^ 2 := by
  have hder : HasDerivAt (fun s ↦ s / (1 + k ^ 2 * s)) _ s :=
    (hasDerivAt_id' _).fun_div (((hasDerivAt_id' _).const_mul (k ^ 2)).const_add 1) (by positivity)
  rw [hder.deriv]
  ring

end TheLondonFormFactorAndThe
